import Mathlib

/-!
# Oxygen in the purged tunnel of a wave soldering hood

Purge gas with oxygen mole fraction cf leaves a soldering hood at speed u through a tunnel of length L, while room oxygen (fraction ca) mixes inward with uniform diffusivity D. The premises are steady state, constant molar density, a well-mixed chamber, and no leaks, sources or sinks. At depth x from the mouth, the oxygen fraction is cs = c(x) = cf + (ca − cf)·exp(−ux/D).

In a random-walk model with site spacing hs, molecules jump inward at rate kp = D/hs² − u/(2·hs) and outward at rate km = D/hs² + u/(2·hs); rr is km/kp.

The Péclet number is uL/D. If the purge itself generates mixing, D = D0 + lm·u, with D0 the diffusivity without purge and lm a constant mixing length. Gs is the Péclet number required for a target chamber fraction, ln((ca − cf)/(target − cf)).
-/

open Real

namespace OxygenInThePurgedTunnelOf

/-- At the tunnel mouth, x = 0, the exponential oxygen profile equals the room fraction ca. -/
theorem profile_at_mouth_eq_room_fraction (u D ca cf : ℝ) (hu : 0 < u) (hD : 0 < D) (hca : 0 < ca) (hcf : 0 < cf) :
    cf + (ca - cf) * exp ((-u) * 0 / D) = ca := by
  norm_num

/-- For the exponential profile, the inward oxygen flux per unit molar density, −(u·c + D·dc/dx), equals −u·cf at every depth x > 0. -/
theorem profile_flux_eq_outward_feed_flux (x u D ca cf cs : ℝ) (hx : 0 < x) (hu : 0 < u) (hD : 0 < D) (hca : 0 < ca) (hcf : 0 < cf)
    (ecs : cs = cf + (ca - cf) * exp ((-u) * x / D)) :
    -(u * cs + D * deriv (fun x ↦ cf + (ca - cf) * exp ((-u) * x / D)) x) = (-u) * cf := by
  subst ecs
  have hder : HasDerivAt (fun x ↦ cf + (ca - cf) * exp ((-u) * x / D)) _ x :=
    ((((hasDerivAt_id' _).const_mul (-u)).div_const D).exp.const_mul (ca - cf)).const_add cf
  rw [hder.deriv]
  field_simp
  ring

/-- For the exponential profile, the excess oxygen fraction c(x) − cf multiplied by exp(ux/D) has zero derivative with respect to x at every depth x > 0. -/
theorem excess_times_integrating_factor_has_zero_derivative (x u D ca cf : ℝ) (hx : 0 < x) (hu : 0 < u) (hD : 0 < D) (hca : 0 < ca) (hcf : 0 < cf) :
    deriv (fun x ↦ (cf + (ca - cf) * exp ((-u) * x / D) - cf) * exp (u * x / D)) x = 0 := by
  have hder : HasDerivAt (fun x ↦ (cf + (ca - cf) * exp ((-u) * x / D) - cf) * exp (u * x / D)) _ x :=
    ((((((hasDerivAt_id' _).const_mul (-u)).div_const D).exp.const_mul (ca - cf)).const_add cf).sub_const cf).fun_mul (((hasDerivAt_id' _).const_mul u).div_const D).exp
  rw [hder.deriv]
  ring

/-- The ratio of the outward to the inward jump rate equals (1 + u·hs/(2D))/(1 − u·hs/(2D)), provided the denominators are nonzero. -/
theorem jump_rate_ratio_closed_form (u D hs km kp rr : ℝ) (hu : 0 < u) (hD : 0 < D) (hhs : 0 < hs) (hne : kp ≠ 0)
    (hne1 : 1 - u * hs / (2 * D) ≠ 0) (ekm : km = D / hs ^ 2 + u / (2 * hs))
    (ekp : kp = D / hs ^ 2 - u / (2 * hs)) (err : rr = km / kp) :
    rr = (1 + u * hs / (2 * D)) / (1 - u * hs / (2 * D)) := by
  subst err ekp ekm
  field_simp

/-- For a nonzero inward jump rate, the product of that rate, the site spacing and rr − 1 equals the purge speed u. -/
theorem jump_rate_and_ratio_give_purge_speed (u D hs kp km rr : ℝ) (hu : 0 < u) (hD : 0 < D) (hhs : 0 < hs) (hne : kp ≠ 0)
    (ekp : kp = D / hs ^ 2 - u / (2 * hs)) (ekm : km = D / hs ^ 2 + u / (2 * hs))
    (err : rr = km / kp) :
    kp * hs * (rr - 1) = u := by
  subst err ekm ekp
  grind

/-- With diffusivity D0 + lm·u, the derivative of the Péclet number with respect to the purge speed u is L·D0/(D0 + lm·u)². -/
theorem peclet_speed_derivative_with_rising_diffusivity (L u D0 lm : ℝ) (hL : 0 < L) (hu : 0 < u) (hD0 : 0 < D0) (hlm : 0 < lm) :
    deriv (fun u ↦ u * L / (D0 + lm * u)) u = L * D0 / (D0 + lm * u) ^ 2 := by
  have hder : HasDerivAt (fun u ↦ u * L / (D0 + lm * u)) _ u :=
    ((hasDerivAt_id' _).mul_const L).fun_div (((hasDerivAt_id' _).const_mul lm).const_add D0) (by positivity)
  rw [hder.deriv]
  ring

/-- Substituting u = D0·Gs/(L − lm·Gs) into the Péclet number uL/(D0 + lm·u) gives the required value Gs, provided the denominators are nonzero. -/
theorem peclet_eq_target_at_required_speed (L D0 lm Gs : ℝ) (hL : 0 < L) (hD0 : 0 < D0) (hlm : 0 < lm) (hGs : 0 < Gs)
    (hne : D0 + lm * (D0 * Gs / (L - lm * Gs)) ≠ 0) (hne1 : L - lm * Gs ≠ 0) :
    D0 * Gs / (L - lm * Gs) * L / (D0 + lm * (D0 * Gs / (L - lm * Gs))) = Gs := by
  grind

end OxygenInThePurgedTunnelOf
